import Mathlib

/-!
# Series and parallel means of thermal conductivity in a two-phase laminate

Heat flows steadily, by Fourier's law, through periodic plane layers of two isotropic phases with perfect interfaces. Phases 1 and 2 have conductivities ca, cb and volume fractions fr, fs = 1−fr. The parallel mean is Ps = fr·ca+fs·cb, the series mean is Ss = 1/(fr/ca+fs/cb), and Ds = fs·ca+fr·cb.

The field e = −∇T has mean components Gn normal and Gt tangential to the layers. A trial field of amplitude s has tangential component Gt and normal components Gn+fs·s in phase 1, Gn−fr·s in phase 2. Ws is its volume average of k|e|², with k the local conductivity.

A trial heat flux q of amplitude t has normal component Qn and tangential components Qt+fs·t in phase 1, Qt−fr·t in phase 2, averaging to Qt. Vs is its volume average of |q|²/k.

Two particular amplitudes are sst = −(ca−cb)·Gn/Ds and tst = (ca−cb)·Qt/Ps.
-/

open Real

namespace SeriesAndParallelMeansOfThermal

/-- The series mean of the two conductivities equals ca·cb/Ds. -/
theorem series_mean_eq_product_div_weighted_sum (ca cb fr fs Ds Ss : ℝ) (hca : 0 < ca) (hcb : 0 < cb) (hfr : 0 < fr)
    (hne : fr / ca + fs / cb ≠ 0) (hne1 : Ds ≠ 0) (efs : fs = 1 - fr)
    (eDs : Ds = fs * ca + fr * cb) (eSs : Ss = 1 / (fr / ca + fs / cb)) :
    Ss = ca * cb / Ds := by
  subst eSs eDs efs
  field_simp
  ring

/-- The parallel mean minus the series mean equals fr·fs·(ca − cb)²/Ds. -/
theorem parallel_mean_sub_series_mean (ca cb fr fs Ds Ps Ss : ℝ) (hca : 0 < ca) (hcb : 0 < cb) (hfr : 0 < fr)
    (hne : fr / ca + fs / cb ≠ 0) (hne1 : Ds ≠ 0) (efs : fs = 1 - fr)
    (eDs : Ds = fs * ca + fr * cb) (ePs : Ps = fr * ca + fs * cb)
    (eSs : Ss = 1 / (fr / ca + fs / cb)) :
    Ps - Ss = fr * fs * (ca - cb) ^ 2 / Ds := by
  subst eSs ePs eDs efs
  grind

/-- The ratio of the parallel mean to the series mean equals 1 + fr·fs·(ca − cb)²/(ca·cb). -/
theorem parallel_mean_div_series_mean (ca cb fr fs Ps Ss : ℝ) (hca : 0 < ca) (hcb : 0 < cb) (hfr : 0 < fr)
    (hne : fr / ca + fs / cb ≠ 0) (hne1 : Ss ≠ 0) (efs : fs = 1 - fr)
    (ePs : Ps = fr * ca + fs * cb) (eSs : Ss = 1 / (fr / ca + fs / cb)) :
    Ps / Ss = 1 + fr * fs * (ca - cb) ^ 2 / (ca * cb) := by
  subst eSs ePs efs
  field_simp
  ring

/-- At the amplitude sst, the normal heat flux is the same in the layers of both phases. -/
theorem normal_flux_continuous_at_sst (ca cb fr Gn fs Ds sst : ℝ) (hca : 0 < ca) (hcb : 0 < cb) (hfr : 0 < fr) (hne : Ds ≠ 0)
    (efs : fs = 1 - fr) (eDs : Ds = fs * ca + fr * cb) (esst : sst = (-(ca - cb)) * Gn / Ds) :
    ca * (Gn + fs * sst) = cb * (Gn - fr * sst) := by
  subst esst eDs efs
  grind

/-- At the amplitude sst, the normal field in phase 1 equals cb·Gn/Ds. -/
theorem normal_field_in_phase_one (ca cb fr Gn fs Ds sst : ℝ) (hca : 0 < ca) (hcb : 0 < cb) (hfr : 0 < fr) (hne : Ds ≠ 0)
    (efs : fs = 1 - fr) (eDs : Ds = fs * ca + fr * cb) (esst : sst = (-(ca - cb)) * Gn / Ds) :
    Gn + fs * sst = cb * Gn / Ds := by
  subst esst eDs efs
  field_simp
  ring

/-- At the amplitude sst, the normal field in phase 2 equals ca·Gn/Ds. -/
theorem normal_field_in_phase_two (ca cb fr Gn fs Ds sst : ℝ) (hca : 0 < ca) (hcb : 0 < cb) (hfr : 0 < fr) (hne : Ds ≠ 0)
    (efs : fs = 1 - fr) (eDs : Ds = fs * ca + fr * cb) (esst : sst = (-(ca - cb)) * Gn / Ds) :
    Gn - fr * sst = ca * Gn / Ds := by
  subst esst eDs efs
  grind

/-- At the amplitude sst, the volume average of the normal heat flux equals the series mean times the mean normal field Gn. -/
theorem mean_normal_flux_eq_series_mean_mul_field (ca cb fr Gn fs Ss Ds sst : ℝ) (hca : 0 < ca) (hcb : 0 < cb) (hfr : 0 < fr)
    (hne : fr / ca + fs / cb ≠ 0) (hne1 : Ds ≠ 0) (efs : fs = 1 - fr)
    (eSs : Ss = 1 / (fr / ca + fs / cb)) (eDs : Ds = fs * ca + fr * cb)
    (esst : sst = (-(ca - cb)) * Gn / Ds) :
    fr * ca * (Gn + fs * sst) + fs * cb * (Gn - fr * sst) = Ss * Gn := by
  subst esst eDs eSs efs
  grind

/-- The average Ws of k|e|² is a quadratic in the amplitude s, with constant term Ps·(Gn² + Gt²), linear coefficient 2·fr·fs·(ca − cb)·Gn and quadratic coefficient fr·fs·Ds. -/
theorem field_functional_expansion (ca cb fr Gn Gt s fs Ds Ps Ws : ℝ) (hca : 0 < ca) (hcb : 0 < cb) (hfr : 0 < fr)
    (efs : fs = 1 - fr) (eDs : Ds = fs * ca + fr * cb) (ePs : Ps = fr * ca + fs * cb)
    (eWs : Ws = fr * ca * ((Gn + fs * s) ^ 2 + Gt ^ 2) + fs * cb * ((Gn - fr * s) ^ 2 + Gt ^ 2)) :
    Ws = Ps * (Gn ^ 2 + Gt ^ 2) + 2 * fr * fs * (ca - cb) * Gn * s + fr * fs * Ds * s ^ 2 := by
  subst eWs ePs eDs efs
  ring

/-- The average Ws of k|e|² equals Ss·Gn² + Ps·Gt² plus the remainder fr·fs·Ds·(s − sst)². -/
theorem field_functional_completed_square (ca cb fr Gn Gt s fs Ds Ps Ss Ws sst : ℝ) (hca : 0 < ca) (hcb : 0 < cb) (hfr : 0 < fr)
    (hne : fr / ca + fs / cb ≠ 0) (hne1 : Ds ≠ 0) (efs : fs = 1 - fr)
    (eDs : Ds = fs * ca + fr * cb) (ePs : Ps = fr * ca + fs * cb)
    (eSs : Ss = 1 / (fr / ca + fs / cb))
    (eWs : Ws = fr * ca * ((Gn + fs * s) ^ 2 + Gt ^ 2) + fs * cb * ((Gn - fr * s) ^ 2 + Gt ^ 2))
    (esst : sst = (-(ca - cb)) * Gn / Ds) :
    Ws = Ss * Gn ^ 2 + Ps * Gt ^ 2 + fr * fs * Ds * (s - sst) ^ 2 := by
  subst esst eWs eSs ePs eDs efs
  grind

/-- The derivative of the average of k|e|² with respect to the amplitude s equals 2·fr·fs·Ds·(s − sst). -/
theorem field_functional_derivative (ca cb fr Gn Gt s fs Ds sst : ℝ) (hca : 0 < ca) (hcb : 0 < cb) (hfr : 0 < fr)
    (hne : Ds ≠ 0) (efs : fs = 1 - fr) (eDs : Ds = fs * ca + fr * cb)
    (esst : sst = (-(ca - cb)) * Gn / Ds) :
    deriv (fun s ↦ fr * ca * ((Gn + (1 - fr) * s) ^ 2 + Gt ^ 2) + (1 - fr) * cb * ((Gn - fr * s) ^ 2 + Gt ^ 2)) s = 2 * fr * fs * Ds * (s - sst) := by
  subst esst eDs efs
  have hder : HasDerivAt (fun s ↦ fr * ca * ((Gn + (1 - fr) * s) ^ 2 + Gt ^ 2) + (1 - fr) * cb * ((Gn - fr * s) ^ 2 + Gt ^ 2)) _ s :=
    ((((((hasDerivAt_id' _).const_mul (1 - fr)).const_add Gn).fun_pow 2).add_const (Gt ^ 2)).const_mul (fr * ca)).fun_add ((((((hasDerivAt_id' _).const_mul fr).const_sub Gn).fun_pow 2).add_const (Gt ^ 2)).const_mul ((1 - fr) * cb))
  rw [hder.deriv]
  grind

/-- The average Vs of |q|²/k is a quadratic in the amplitude t, with constant term (Qn² + Qt²)/Ss, linear coefficient −2·fr·fs·(ca − cb)·Qt/(ca·cb) and quadratic coefficient fr·fs·Ps/(ca·cb). -/
theorem flux_functional_expansion (ca cb fr Qn Qt t fs Ps Ss Vs : ℝ) (hca : 0 < ca) (hcb : 0 < cb) (hfr : 0 < fr)
    (hne : fr / ca + fs / cb ≠ 0) (hne1 : Ss ≠ 0) (efs : fs = 1 - fr)
    (ePs : Ps = fr * ca + fs * cb) (eSs : Ss = 1 / (fr / ca + fs / cb))
    (eVs : Vs = fr * (Qn ^ 2 + (Qt + fs * t) ^ 2) / ca + fs * (Qn ^ 2 + (Qt - fr * t) ^ 2) / cb) :
    Vs = (Qn ^ 2 + Qt ^ 2) / Ss - 2 * fr * fs * (ca - cb) * Qt * t / (ca * cb) + fr * fs * Ps * t ^ 2 / (ca * cb) := by
  subst eVs eSs ePs efs
  field_simp
  ring

/-- The average Vs of |q|²/k equals Qn²/Ss + Qt²/Ps plus the remainder fr·fs·Ps·(t − tst)²/(ca·cb). -/
theorem flux_functional_completed_square (ca cb fr Qn Qt t fs Ps Ss Vs tst : ℝ) (hca : 0 < ca) (hcb : 0 < cb) (hfr : 0 < fr)
    (hne : fr / ca + fs / cb ≠ 0) (hne1 : Ps ≠ 0) (hne2 : Ss ≠ 0) (efs : fs = 1 - fr)
    (ePs : Ps = fr * ca + fs * cb) (eSs : Ss = 1 / (fr / ca + fs / cb))
    (eVs : Vs = fr * (Qn ^ 2 + (Qt + fs * t) ^ 2) / ca + fs * (Qn ^ 2 + (Qt - fr * t) ^ 2) / cb)
    (etst : tst = (ca - cb) * Qt / Ps) :
    Vs = Qn ^ 2 / Ss + Qt ^ 2 / Ps + fr * fs * Ps * (t - tst) ^ 2 / (ca * cb) := by
  subst etst eVs eSs ePs efs
  field_simp
  ring

end SeriesAndParallelMeansOfThermal
